# Sum rule for a truncated boson: total spectral weight $1-Np_{N-1}$ in a number-diagonal state

A boson mode has infinitely many levels, and a matrix representation keeps finitely many. Here the levels are $0,\dots,M$, so their number $N=M+1$ is at least one and the highest has index $M=N-1$. The lowering matrix $b$ has entries $b_{k,k+1}=\sqrt{k+1}$ for $0\le k\le N-2$ and zeros elsewhere. The state $\rho$ is diagonal in the number basis, with real weights $p_k$ that sum to one.

With the single-boson spectral function normalised as $A(\omega)=\frac{1}{2\pi}\int dt\,e^{i\omega t}\langle[b(t),b^\dagger(0)]\rangle$, where $b(t)$ is the lowering operator in the Heisenberg picture, its integral over all frequencies is the expectation value of the commutator $[b,b^\dagger]$. The total spectral weight is therefore defined as $W=\mathrm{Tr}(\rho[b,b^\dagger])$, and the claim is

$$W=1-N\,p_{N-1}.$$

In a simulation that stores a boson mode in a finite number basis, the total weight lost relative to the value $W=1$ of the untruncated mode, where $[b,b^\dagger]=1$, is thus $N$ times the occupation of the top level. Coherences between levels would not change this, because the truncated commutator is itself diagonal; the formal statement below treats diagonal states.

## Counting transitions up and down

The squared amplitude $|b_{ij}|^2$ is $i+1$ if $j=i+1$ and zero otherwise. The addition part is

$$\mathrm{Tr}(\rho bb^\dagger)=\sum_i p_i\sum_j|b_{ij}|^2=\sum_{k=0}^{N-2}(k+1)p_k,$$

because no retained level lies above the top one. The removal part is the mean occupation,

$$\mathrm{Tr}(\rho b^\dagger b)=\sum_j p_j\sum_i|b_{ij}|^2=\sum_{k=0}^{N-1}k\,p_k.$$

In the difference the terms $k\,p_k$ cancel below the top level:

$$W=\sum_{k=0}^{N-2}p_k-(N-1)p_{N-1}=(1-p_{N-1})-(N-1)p_{N-1}=1-Np_{N-1}.$$

Hence $W=1$ exactly when $p_{N-1}=0$, and $W<0$ exactly when $p_{N-1}>1/N$.

For a harmonic oscillator with level spacing $\hbar\omega_0$ in thermal equilibrium at temperature $T$, let $t=\hbar\omega_0/k_BT>0$ (from here on $t$ denotes this dimensionless ratio, not the time) and $p_k=e^{-tk}/Z$ with $Z=\sum_{j=0}^{M}e^{-tj}$. The term $j=0$ gives $Z\ge1$, so

$$0\le Np_{N-1}\le(M+1)e^{-tM}\to0\qquad(M\to\infty),$$

and the canonical value $W=1$ returns in the limit.

## Matrices, state and weight in Lean

```lean
import Mathlib

open Matrix Filter Topology

namespace TruncatedBosonSumRule

noncomputable section
```

The type `Fin (M + 1)` holds the level indices. The condition in `lowering` compares them as natural numbers, which places the nonzero entries just above the diagonal.

```lean
/-- The boson lowering operator on the levels `0, …, M`, with entries `√(k+1)` at `(k, k+1)`. -/
def lowering (M : ℕ) : Matrix (Fin (M + 1)) (Fin (M + 1)) ℂ :=
  Matrix.of fun i j => if (j : ℕ) = (i : ℕ) + 1 then ((√((i : ℝ) + 1) : ℝ) : ℂ) else 0
```

The weights are real numbers embedded in a complex diagonal matrix. Neither normalisation nor positivity is built in; the sum rule assumes the first and does not need the second.

```lean
/-- The diagonal matrix of the real weights `p` in the number basis. -/
def diagonalState {M : ℕ} (p : Fin (M + 1) → ℝ) : Matrix (Fin (M + 1)) (Fin (M + 1)) ℂ :=
  Matrix.diagonal fun k => (p k : ℂ)
```

The superscript `ᴴ` is the conjugate transpose, which represents $b^\dagger$. The definition contains only the integrated weight: no Hamiltonian or frequency-resolved spectral function appears.

```lean
/-- The total spectral weight `Tr(ρ [b, b†])` of the truncated boson. -/
def spectralWeight {M : ℕ} (p : Fin (M + 1) → ℝ) : ℂ :=
  Matrix.trace (diagonalState p *
    (lowering M * (lowering M)ᴴ - (lowering M)ᴴ * lowering M))
```

The thermal weights are divided by the partition function of the retained levels, not by that of the full oscillator.

```lean
/-- Thermal weights of the levels `0, …, M` of an oscillator, where `t` is the level spacing divided
by `k_B T`. -/
def thermalWeight (t : ℝ) (M : ℕ) (k : Fin (M + 1)) : ℝ :=
  Real.exp (-t * ((k : ℕ) : ℝ)) / ∑ j : Fin (M + 1), Real.exp (-t * ((j : ℕ) : ℝ))
```

## Addition and removal parts

The first lemma computes $|b_{ij}|^2$ by treating the two cases of the definition separately.

```lean
/-- The squared modulus of the entry `(i, j)` of the lowering operator is `i+1` if `j = i+1`, and
zero otherwise. -/
theorem transition_strength (M : ℕ) (i j : Fin (M + 1)) :
    lowering M i j * star (lowering M i j) =
      if (j : ℕ) = (i : ℕ) + 1 then ((i : ℕ) : ℂ) + 1 else 0 := by
  simp only [lowering, Matrix.of_apply]
  split_ifs with h
  · rw [Complex.star_def, Complex.conj_ofReal, ← Complex.ofReal_mul,
      Real.mul_self_sqrt (by positivity)]
    simp
  · simp
```

For the addition part, `h` writes the trace as the double sum over $i$ and $j$. `Fin.sum_univ_castSucc` then splits off the top level, whose contribution `hl` shows to be zero. For every other level $k$, `Finset.sum_eq_single` keeps only the transition to $k+1$.

```lean
/-- The addition part `Tr(ρ b b†)` is the sum of `(k+1) p_k` over all levels but the highest. -/
theorem addition_weight {M : ℕ} (p : Fin (M + 1) → ℝ) :
    Matrix.trace (diagonalState p * (lowering M * (lowering M)ᴴ)) =
      ∑ k : Fin M, (((k : ℕ) : ℂ) + 1) * (p k.castSucc : ℂ) := by
  have h : Matrix.trace (diagonalState p * (lowering M * (lowering M)ᴴ)) =
      ∑ i, ∑ j, (p i : ℂ) * (lowering M i j * star (lowering M i j)) := by
    simp only [Matrix.trace, Matrix.diag_apply, diagonalState, Matrix.diagonal_mul]
    simp only [Matrix.mul_apply, Matrix.conjTranspose_apply, Finset.mul_sum]
  rw [h]
  simp only [transition_strength]
  rw [Fin.sum_univ_castSucc]
  -- no retained level lies above the highest one
  have hl : ∑ j : Fin (M + 1), (p (Fin.last M) : ℂ) *
      (if (j : ℕ) = ((Fin.last M : Fin (M + 1)) : ℕ) + 1 then
        (((Fin.last M : Fin (M + 1)) : ℕ) : ℂ) + 1 else 0) = 0 := by
    refine Finset.sum_eq_zero fun j _ => ?_
    rw [if_neg (by have := j.isLt; simp only [Fin.val_last]; omega), mul_zero]
  rw [hl, add_zero]
  refine Finset.sum_congr rfl fun k _ => ?_
  rw [Finset.sum_eq_single k.succ]
  · simp [mul_comm]
  · intro j _ hj
    rw [if_neg, mul_zero]
    intro h
    exact hj (Fin.ext (by simpa using h))
  · simp
```

The removal part fixes the upper level $j$ instead. Level zero contributes nothing, and $b$ takes level $k+1$ only to level $k$.

```lean
/-- The removal part `Tr(ρ b† b)` is the sum of `k p_k` over all levels. -/
theorem removal_weight {M : ℕ} (p : Fin (M + 1) → ℝ) :
    Matrix.trace (diagonalState p * ((lowering M)ᴴ * lowering M)) =
      ∑ k : Fin (M + 1), ((k : ℕ) : ℂ) * (p k : ℂ) := by
  simp only [Matrix.trace, Matrix.diag_apply, diagonalState, Matrix.diagonal_mul]
  refine Finset.sum_congr rfl fun j _ => ?_
  have h : ((lowering M)ᴴ * lowering M) j j =
      ∑ i, lowering M i j * star (lowering M i j) := by
    rw [Matrix.mul_apply]
    refine Finset.sum_congr rfl fun i _ => ?_
    rw [Matrix.conjTranspose_apply, mul_comm]
  rw [h, mul_comm]
  congr 1
  simp only [transition_strength]
  -- level `j` is reached only from the level just below it
  induction j using Fin.cases with
  | zero => simp
  | succ k =>
    rw [Finset.sum_eq_single k.castSucc]
    · simp
    · intro i _ hi
      rw [if_neg]
      intro h
      refine hi (Fin.ext ?_)
      simp at h ⊢
      omega
    · simp
```

## The sum rule and its sign

The hypothesis `hp` is normalisation, and `Fin.last M` is the top level. In the proof, `h2` separates the top term of the mean occupation and `hs` does the same for the normalisation sum. The final `linear_combination` is the cancellation carried out above.

```lean
/-- Sum rule of the truncated boson: with `N = M + 1` levels and normalised weights,
`Tr(ρ [b, b†]) = 1 - N p_(N-1)`. -/
theorem truncated_sum_rule {M : ℕ} (p : Fin (M + 1) → ℝ) (hp : ∑ k, p k = 1) :
    spectralWeight p = 1 - ((M : ℂ) + 1) * (p (Fin.last M) : ℂ) := by
  rw [spectralWeight, mul_sub, Matrix.trace_sub, addition_weight, removal_weight]
  have h2 : ∑ k : Fin (M + 1), ((k : ℕ) : ℂ) * (p k : ℂ) =
      ∑ k : Fin M, ((k : ℕ) : ℂ) * (p k.castSucc : ℂ) + (M : ℂ) * (p (Fin.last M) : ℂ) := by
    simp [Fin.sum_univ_castSucc]
  have hs : ∑ k : Fin M, (p k.castSucc : ℂ) + (p (Fin.last M) : ℂ) = 1 := by
    rw [Fin.sum_univ_castSucc] at hp
    exact_mod_cast hp
  -- the occupation sums cancel and normalisation remains
  rw [h2]
  simp only [add_mul, one_mul, Finset.sum_add_distrib]
  linear_combination hs
```

Full weight requires $Np_{N-1}=0$, and $N\neq0$ leaves only an empty top level.

```lean
/-- For normalised weights, the total spectral weight equals one exactly when the highest retained
level is empty. -/
theorem full_weight_iff {M : ℕ} (p : Fin (M + 1) → ℝ) (hp : ∑ k, p k = 1) :
    spectralWeight p = 1 ↔ p (Fin.last M) = 0 := by
  rw [truncated_sum_rule p hp]
  have hM : (M : ℂ) + 1 ≠ 0 := Nat.cast_add_one_ne_zero M
  constructor
  · intro h
    have h0 : ((M : ℂ) + 1) * (p (Fin.last M) : ℂ) = 0 := by linear_combination -h
    exact Complex.ofReal_eq_zero.mp ((mul_eq_zero.mp h0).resolve_left hM)
  · intro h
    simp [h]
```

The weight is a complex number in Lean, so its sign is stated through the real part. The proof first shows that the weight is real.

```lean
/-- For normalised weights, the total spectral weight is negative exactly when the occupation of the
highest of the `N = M + 1` levels exceeds `1/N`. -/
theorem negative_weight_iff {M : ℕ} (p : Fin (M + 1) → ℝ) (hp : ∑ k, p k = 1) :
    (spectralWeight p).re < 0 ↔ 1 / ((M : ℝ) + 1) < p (Fin.last M) := by
  have h : spectralWeight p = ((1 - ((M : ℝ) + 1) * p (Fin.last M) : ℝ) : ℂ) := by
    rw [truncated_sum_rule p hp]
    push_cast
    ring
  have hM : (0 : ℝ) < (M : ℝ) + 1 := by positivity
  rw [h, Complex.ofReal_re, div_lt_iff₀ hM]
  constructor <;> intro h <;> linarith
```

## Thermal states as the cutoff grows

Normalisation follows from dividing by a positive partition function.

```lean
/-- The thermal weights of the truncated oscillator sum to one. -/
theorem thermalWeight_sum (t : ℝ) (M : ℕ) : ∑ k, thermalWeight t M k = 1 := by
  have hZ : 0 < ∑ j : Fin (M + 1), Real.exp (-t * ((j : ℕ) : ℝ)) :=
    Finset.sum_pos (fun _ _ => Real.exp_pos _) Finset.univ_nonempty
  simp only [thermalWeight]
  rw [← Finset.sum_div, div_self hZ.ne']
```

The limit is taken at fixed $t>0$. Here `hbound` is the estimate $p_M\le(e^{-t})^M$, `hlim` states that $(M+1)(e^{-t})^M$ tends to zero, and `squeeze_zero` transfers this to the lost weight. The sum rule then turns the vanishing loss into convergence of $W$ to one.

```lean
/-- In a thermal state at positive level spacing and temperature, the total spectral weight
tends to one as the number of retained levels grows. -/
theorem thermal_weight_restored {t : ℝ} (ht : 0 < t) :
    Tendsto (fun M : ℕ => spectralWeight (thermalWeight t M)) atTop (𝓝 1) := by
  have hx0 : 0 ≤ Real.exp (-t) := (Real.exp_pos _).le
  have hx1 : Real.exp (-t) < 1 := Real.exp_lt_one_iff.mpr (by linarith)
  -- the partition function is at least one, which bounds the top occupation
  have hbound : ∀ M : ℕ, thermalWeight t M (Fin.last M) ≤ Real.exp (-t) ^ M := by
    intro M
    have hZ : 1 ≤ ∑ j : Fin (M + 1), Real.exp (-t * ((j : ℕ) : ℝ)) := by
      have h := Finset.single_le_sum
        (f := fun j : Fin (M + 1) => Real.exp (-t * ((j : ℕ) : ℝ)))
        (fun j _ => (Real.exp_pos _).le) (Finset.mem_univ 0)
      simpa using h
    rw [← Real.exp_nat_mul, mul_comm (M : ℝ) (-t)]
    simp only [thermalWeight, Fin.val_last]
    exact div_le_self (Real.exp_pos _).le hZ
  have hnonneg : ∀ M : ℕ, 0 ≤ thermalWeight t M (Fin.last M) := by
    intro M
    unfold thermalWeight
    positivity
  have hlim : Tendsto (fun M : ℕ => ((M : ℝ) + 1) * Real.exp (-t) ^ M) atTop (𝓝 0) := by
    have h := (tendsto_self_mul_const_pow_of_lt_one hx0 hx1).add
      (tendsto_pow_atTop_nhds_zero_of_lt_one hx0 hx1)
    simpa only [add_mul, one_mul, add_zero] using h
  have hlost : Tendsto (fun M : ℕ => ((M : ℝ) + 1) * thermalWeight t M (Fin.last M))
      atTop (𝓝 0) :=
    squeeze_zero (fun M => mul_nonneg (by positivity) (hnonneg M))
      (fun M => mul_le_mul_of_nonneg_left (hbound M) (by positivity)) hlim
  have hC := (Complex.continuous_ofReal.tendsto 0).comp hlost
  have hfin := (tendsto_const_nhds (x := (1 : ℂ))).sub hC
  rw [Complex.ofReal_zero, sub_zero] at hfin
  refine hfin.congr fun M => ?_
  rw [truncated_sum_rule _ (thermalWeight_sum t M)]
  simp

end

end TruncatedBosonSumRule
```

```lean
#print axioms TruncatedBosonSumRule.truncated_sum_rule
#print axioms TruncatedBosonSumRule.full_weight_iff
#print axioms TruncatedBosonSumRule.negative_weight_iff
#print axioms TruncatedBosonSumRule.thermal_weight_restored
```

```
'TruncatedBosonSumRule.truncated_sum_rule' depends on axioms: [propext, Classical.choice, Quot.sound]
'TruncatedBosonSumRule.full_weight_iff' depends on axioms: [propext, Classical.choice, Quot.sound]
'TruncatedBosonSumRule.negative_weight_iff' depends on axioms: [propext, Classical.choice, Quot.sound]
'TruncatedBosonSumRule.thermal_weight_restored' depends on axioms: [propext, Classical.choice, Quot.sound]
```
